import Mathlib

/-!
# Light trapping in a grating-covered film: absorption enhancement and a line fit for the index

Light of vacuum wavelength ll and angular frequency w falls normally on a mirror-backed film with an asymmetric line grating, polarised along the lines. The film has index nn, thickness dd and absorption coefficient al; LL is the grating period and cc the vacuum speed of light. Each resonance loses energy to absorption at rate al·cc/nn and to each of Nc outgoing channels at one common rate; rr is the absorption rate divided by that per-channel rate. Resonances are assumed to add, with a smooth mode count.

With A the band-averaged absorptance, the quantity 2π(LL/ll)·al·dd/A is then (Nc + rr)/nn. Its measured values at Nc = 1, 3, 5 are u1, u2, u3. Their equal-weight least-squares line in Nc has slope gfit and intercept bfit, giving the estimates nfit = 1/gfit for nn and rfit = bfit/gfit for rr. A common scale factor is q.
-/

open Real

namespace LightTrappingInAGratingCovered

/-- The derivative of the film's mode count (nn·w/cc)²·LL·dd/(4π) with respect to angular frequency, at constant index, is the mode density nn²·w·LL·dd/(2π·cc²). -/
theorem deriv_mode_count_eq_mode_density (cc nn dd LL w : ℝ) (hcc : 0 < cc) (hnn : 0 < nn) (hdd : 0 < dd) (hLL : 0 < LL)
    (hw : 0 < w) :
    deriv (fun w ↦ (nn * w / cc) ^ 2 * LL * dd / (4 * π)) w = nn ^ 2 * w * LL * dd / (2 * π * cc ^ 2) := by
  have hder : HasDerivAt (fun w ↦ (nn * w / cc) ^ 2 * LL * dd / (4 * π)) _ w :=
    ((((((hasDerivAt_id' _).const_mul nn).div_const cc).fun_pow 2).mul_const LL).mul_const dd).div_const (4 * π)
  rw [hder.deriv]
  ring

/-- The frequency-integrated absorption of one resonance, times the mode density at wavelength ll and divided by the single-pass absorption al·dd, equals 2π·nn·(LL/ll)/(Nc + rr). -/
theorem absorption_enhancement_eq (Nc al cc nn dd LL ll rr : ℝ) (hNc : 0 < Nc) (hal : 0 < al) (hcc : 0 < cc) (hnn : 0 < nn)
    (hdd : 0 < dd) (hLL : 0 < LL) (hll : 0 < ll) (hrr : 0 < rr) :
    2 * π * (al * cc / nn) / (Nc + rr) * (nn ^ 2 * (2 * π * cc / ll) * LL * dd / (2 * π * cc ^ 2)) / (al * dd) = 2 * π * nn * (LL / ll) / (Nc + rr) := by
  field_simp

/-- The fitted index changes with the one-channel value u1 at the rate nfit²/4. -/
theorem deriv_fitted_index_wrt_first_value (u1 u3 gfit nfit : ℝ) (hu1 : 0 < u1) (hu3 : 0 < u3) (hne : gfit ≠ 0)
    (hne1 : (u3 - u1) / 4 ≠ 0) (egfit : gfit = (u3 - u1) / 4) (enfit : nfit = 1 / gfit) :
    deriv (fun u1 ↦ 1 / ((u3 - u1) / 4)) u1 = nfit ^ 2 / 4 := by
  subst enfit egfit
  have hder : HasDerivAt (fun u1 ↦ 1 / ((u3 - u1) / 4)) _ u1 :=
    (hasDerivAt_const _ 1).fun_div (((hasDerivAt_id' _).const_sub u3).div_const 4) hne1
  rw [hder.deriv]
  field_simp
  ring

/-- The fitted index changes with the five-channel value u3 at the rate −nfit²/4. -/
theorem deriv_fitted_index_wrt_third_value (u1 u3 gfit nfit : ℝ) (hu1 : 0 < u1) (hu3 : 0 < u3) (hne : gfit ≠ 0)
    (hne1 : (u3 - u1) / 4 ≠ 0) (egfit : gfit = (u3 - u1) / 4) (enfit : nfit = 1 / gfit) :
    deriv (fun u3 ↦ 1 / ((u3 - u1) / 4)) u3 = (-nfit ^ 2) / 4 := by
  subst enfit egfit
  have hder : HasDerivAt (fun u3 ↦ 1 / ((u3 - u1) / 4)) _ u3 :=
    (hasDerivAt_const _ 1).fun_div (((hasDerivAt_id' _).sub_const u1).div_const 4) hne1
  rw [hder.deriv]
  field_simp
  ring

/-- The fitted ratio of absorption to per-channel leakage changes with the one-channel value u1 at the rate nfit·(13/12 + rfit/4). -/
theorem deriv_fitted_loss_ratio_wrt_first_value (u1 u2 u3 gfit nfit bfit rfit : ℝ) (hu1 : 0 < u1) (hu2 : 0 < u2) (hu3 : 0 < u3)
    (hne : gfit ≠ 0) (hne1 : (u3 - u1) / 4 ≠ 0) (egfit : gfit = (u3 - u1) / 4)
    (enfit : nfit = 1 / gfit) (ebfit : bfit = (13 * u1 + 4 * u2 - 5 * u3) / 12)
    (erfit : rfit = bfit / gfit) :
    deriv (fun u1 ↦ (13 * u1 + 4 * u2 - 5 * u3) / 12 / ((u3 - u1) / 4)) u1 = nfit * (13 / 12 + rfit / 4) := by
  subst erfit ebfit enfit egfit
  have hder : HasDerivAt (fun u1 ↦ (13 * u1 + 4 * u2 - 5 * u3) / 12 / ((u3 - u1) / 4)) _ u1 :=
    (((((hasDerivAt_id' _).const_mul 13).add_const (4 * u2)).sub_const (5 * u3)).div_const 12).fun_div (((hasDerivAt_id' _).const_sub u3).div_const 4) hne1
  rw [hder.deriv]
  grind

/-- The fitted ratio of absorption to per-channel leakage changes with the three-channel value u2 at the rate nfit/3. -/
theorem deriv_fitted_loss_ratio_wrt_second_value (u1 u2 u3 gfit nfit : ℝ) (hu1 : 0 < u1) (hu2 : 0 < u2) (hu3 : 0 < u3) (hne : gfit ≠ 0)
    (hne1 : (u3 - u1) / 4 ≠ 0) (egfit : gfit = (u3 - u1) / 4) (enfit : nfit = 1 / gfit) :
    deriv (fun u2 ↦ (13 * u1 + 4 * u2 - 5 * u3) / 12 / ((u3 - u1) / 4)) u2 = nfit / 3 := by
  subst enfit egfit
  have hder : HasDerivAt (fun u2 ↦ (13 * u1 + 4 * u2 - 5 * u3) / 12 / ((u3 - u1) / 4)) _ u2 :=
    (((((hasDerivAt_id' _).const_mul 4).const_add (13 * u1)).sub_const (5 * u3)).div_const 12).div_const ((u3 - u1) / 4)
  rw [hder.deriv]
  ring

/-- The fitted ratio of absorption to per-channel leakage changes with the five-channel value u3 at the rate −nfit·(5/12 + rfit/4). -/
theorem deriv_fitted_loss_ratio_wrt_third_value (u1 u2 u3 gfit nfit bfit rfit : ℝ) (hu1 : 0 < u1) (hu2 : 0 < u2) (hu3 : 0 < u3)
    (hne : gfit ≠ 0) (hne1 : (u3 - u1) / 4 ≠ 0) (egfit : gfit = (u3 - u1) / 4)
    (enfit : nfit = 1 / gfit) (ebfit : bfit = (13 * u1 + 4 * u2 - 5 * u3) / 12)
    (erfit : rfit = bfit / gfit) :
    deriv (fun u3 ↦ (13 * u1 + 4 * u2 - 5 * u3) / 12 / ((u3 - u1) / 4)) u3 = (-nfit) * (5 / 12 + rfit / 4) := by
  subst erfit ebfit enfit egfit
  have hder : HasDerivAt (fun u3 ↦ (13 * u1 + 4 * u2 - 5 * u3) / 12 / ((u3 - u1) / 4)) _ u3 :=
    ((((hasDerivAt_id' _).const_mul 5).const_sub (13 * u1 + 4 * u2)).div_const 12).fun_div (((hasDerivAt_id' _).sub_const u1).div_const 4) hne1
  rw [hder.deriv]
  grind

/-- Multiplying all three values u1, u2 and u3 by the same positive factor q leaves the fitted ratio of absorption to per-channel leakage unchanged. -/
theorem fitted_loss_ratio_invariant_under_common_scaling (q u1 u2 u3 bfit gfit rfit : ℝ) (hq : 0 < q) (hu1 : 0 < u1) (hu2 : 0 < u2) (hu3 : 0 < u3)
    (hne : gfit ≠ 0) (hne1 : (q * u3 - q * u1) / 4 ≠ 0)
    (ebfit : bfit = (13 * u1 + 4 * u2 - 5 * u3) / 12) (egfit : gfit = (u3 - u1) / 4)
    (erfit : rfit = bfit / gfit) :
    (13 * (q * u1) + 4 * (q * u2) - 5 * (q * u3)) / 12 / ((q * u3 - q * u1) / 4) = rfit := by
  subst erfit egfit ebfit
  field_simp

/-- Multiplying the measured values by a common positive factor q divides the fitted index by q. -/
theorem fitted_index_div_under_common_scaling (q u1 u3 gfit nfit : ℝ) (hq : 0 < q) (hu1 : 0 < u1) (hu3 : 0 < u3) (hne : gfit ≠ 0)
    (hne1 : (q * u3 - q * u1) / 4 ≠ 0) (egfit : gfit = (u3 - u1) / 4)
    (enfit : nfit = 1 / gfit) :
    1 / ((q * u3 - q * u1) / 4) = nfit / q := by
  subst enfit egfit
  field_simp

end LightTrappingInAGratingCovered
